import Mathlib

/-!
# Uncertainty product and diffusion in quantum Brownian motion

A quantum oscillator (mass Ms, angular frequency ws, momentum damping rate gam) obeys a Brownian master equation with diffusion coefficients Dqq, Dpp, Dqp; dd = Dpp·Dqq − Dqp², and hb is ħ. Sqq, Spp, Sqp are the variances and symmetrized covariance of position q and momentum p; their time derivatives rqq, rpp, rqp are given by assumed equations of motion. Positive states satisfy Δ = Sqq·Spp − Sqp² ≥ hb²/4. Write W = Dpp·Sqq + Dqq·Spp − 2·Dqp·Sqp.

The pure Gaussian states ψ ∝ exp(−q²/(4·sv) + i·bb·q²/(2·hb)) have Sqq = sv, Sqp = bb·sv, Spp = hb²/(4·sv) + bb²·sv, Δ = hb²/4 and W = Wg.

At thermal energy kT, the Caldeira–Leggett equation has Dpp = DppT = Ms·gam·kT and Dqq = Dqp = 0; its minimal Lindblad completion takes Dqq = DqqT = hb²·gam/(16·Ms·kT). Finally, uu = sv/sstar with sstar = hb²/(4·Ms·kT).
-/

open Real

namespace UncertaintyProductAndDiffusionInQuantum

/-- Given the equations of motion of the covariances, the product-rule expression for dΔ/dt equals −2·gam·Δ + 2·W. -/
theorem covariance_determinant_rate (Ms ws gam Dpp Dqq Dqp Sqq Spp Sqp rpp rqp rqq : ℝ) (hMs : 0 < Ms) (hws : 0 < ws)
    (hgam : 0 < gam) (hDpp : 0 < Dpp) (hDqq : 0 < Dqq)
    (erpp : rpp = (-2) * Ms * ws ^ 2 * Sqp - 2 * gam * Spp + 2 * Dpp)
    (erqp : rqp = Spp / Ms - Ms * ws ^ 2 * Sqq - gam * Sqp + 2 * Dqp)
    (erqq : rqq = 2 * Sqp / Ms + 2 * Dqq) :
    rqq * Spp + Sqq * rpp - 2 * Sqp * rqp = (-2) * gam * (Sqq * Spp - Sqp ^ 2) + 2 * (Dpp * Sqq + Dqq * Spp - 2 * Dqp * Sqp) := by
  subst erqq erqp erpp
  ring

/-- For a pure Gaussian state and positive Dpp and Dqq, completing the square in bb writes Wg as sv·Dqq·(bb − Dqp/Dqq)² plus the two terms sv·(Dpp·Dqq − Dqp²)/Dqq and hb²·Dqq/(4·sv). -/
theorem gaussian_diffusion_term_completed_square (hb Dpp Dqq sv Dqp bb Wg : ℝ) (hhb : 0 < hb) (hDpp : 0 < Dpp) (hDqq : 0 < Dqq)
    (hsv : 0 < sv)
    (eWg : Wg = Dpp * sv + Dqq * (hb ^ 2 / (4 * sv) + bb ^ 2 * sv) - 2 * Dqp * bb * sv) :
    Wg = sv * Dqq * (bb - Dqp / Dqq) ^ 2 + sv * (Dpp * Dqq - Dqp ^ 2) / Dqq + hb ^ 2 * Dqq / (4 * sv) := by
  subst eWg
  field_simp
  ring

/-- For positive Dqq and dd, the sum sv·dd/Dqq + hb²·Dqq/(4·sv) takes the value hb·√dd at the position variance sv = hb·Dqq/(2·√dd). -/
theorem diffusion_term_value_at_chosen_variance (hb Dqq dd : ℝ) (hhb : 0 < hb) (hDqq : 0 < Dqq) (hdd : 0 < dd) :
    hb * Dqq / (2 * √dd) * dd / Dqq + hb ^ 2 * Dqq / (4 * (hb * Dqq / (2 * √dd))) = hb * √dd := by
  field_simp
  rw [Real.sq_sqrt (by positivity)]
  ring

/-- The momentum diffusion coefficient DppT and the position diffusion coefficient DqqT of the completed equation have the product hb²·gam²/16 at every positive temperature. -/
theorem completed_diffusion_coefficients_product (hb Ms gam kT DppT DqqT : ℝ) (hhb : 0 < hb) (hMs : 0 < Ms) (hgam : 0 < gam)
    (hkT : 0 < kT) (eDppT : DppT = Ms * gam * kT)
    (eDqqT : DqqT = hb ^ 2 * gam / (16 * Ms * kT)) :
    DppT * DqqT = hb ^ 2 * gam ^ 2 / 16 := by
  subst eDqqT eDppT
  field_simp

/-- For the Caldeira–Leggett equation and the pure Gaussian state with bb = 0 and position variance uu·sstar, the initial rate −2·gam·Δ + 2·W of Δ equals (hb²·gam/2)·(uu − 1). -/
theorem caldeira_leggett_initial_determinant_rate (hb Ms gam kT uu DppT sstar : ℝ) (hhb : 0 < hb) (hMs : 0 < Ms) (hgam : 0 < gam)
    (hkT : 0 < kT) (huu : 0 < uu) (eDppT : DppT = Ms * gam * kT)
    (esstar : sstar = hb ^ 2 / (4 * Ms * kT)) :
    (-2) * gam * hb ^ 2 / 4 + 2 * DppT * uu * sstar = hb ^ 2 * gam / 2 * (uu - 1) := by
  subst esstar eDppT
  field_simp
  ring

/-- For the completed equation and the pure Gaussian state with bb = 0 and position variance uu·sstar, the initial rate −2·gam·Δ + 2·W of Δ equals (hb²·gam/2)·(2·uu − 1)²/(4·uu). -/
theorem completed_equation_initial_determinant_rate (hb Ms gam kT uu DppT DqqT sstar : ℝ) (hhb : 0 < hb) (hMs : 0 < Ms) (hgam : 0 < gam)
    (hkT : 0 < kT) (huu : 0 < uu) (eDppT : DppT = Ms * gam * kT)
    (eDqqT : DqqT = hb ^ 2 * gam / (16 * Ms * kT)) (esstar : sstar = hb ^ 2 / (4 * Ms * kT)) :
    (-2) * gam * hb ^ 2 / 4 + 2 * (DppT * uu * sstar + DqqT * hb ^ 2 / (4 * uu * sstar)) = hb ^ 2 * gam / 2 * (2 * uu - 1) ^ 2 / (4 * uu) := by
  subst esstar eDqqT eDppT
  field_simp
  ring

end UncertaintyProductAndDiffusionInQuantum
